# Two-point Rys quadrature has distinct nodes in (0,1) and positive weights for every real x

An electron-repulsion integral over four primitive Gaussians whose angular momenta add up to two or three can be evaluated with two Rys points: compute four Boys moments, find the roots of a quadratic, and solve two linear equations for the weights. The parameter is \(x=\zeta\eta R^2/(\zeta+\eta)\ge 0\), where \(\zeta\) and \(\eta\) are the exponents of the two product Gaussians, one for each electron, and \(R\) is the distance between their centres. With

\[
F_k=\int_0^1 t^{2k}e^{-xt^2}\,dt,\qquad D=F_0F_2-F_1^2,
\]

the quadratic is

\[
Q(y)=Dy^2-By+C,\quad B=F_0F_3-F_1F_2,\quad C=F_1F_3-F_2^2 .
\]

I rely on \(D>0\), on two distinct roots \(y_1,y_2\) in \((0,1)\), and on the weights fitted to \(F_0\) and \(F_1\) also giving \(F_2\) and \(F_3\). Can someone show me a complete argument for all real \(x\), with a proof that Lean accepts?

## Positive averages fix the nodes and weights

Yes, and the weights are positive too. Write \(y=t^2\) and, for a polynomial \(p\),

\[
\langle p\rangle=\int_0^1 p(t^2)e^{-xt^2}\,dt,\qquad \langle y^k\rangle=F_k .
\]

This average is not normalised: \(\langle 1\rangle=F_0\). If \(p\ge 0\) on \([0,1]\) and \(p>0\) somewhere there, then \(\langle p\rangle>0\), because \(p\) is continuous and the exponential is positive. Taking \(p=y\), \(y(1-y)\) and \(1-y\) gives \(F_1>0\), \(F_2<F_1\) and \(F_1<F_0\).

**The determinant.** Expanding a square gives

\[
\langle(F_1-F_0y)^2\rangle=F_0F_1^2-2F_0F_1^2+F_0^2F_2=F_0D .
\]

The square is positive at \(y=0\), so \(D>0\).

**The signs of the quadratic.** At the left end,

\[
\langle y(F_1y-F_2)^2\rangle=F_1^2F_3-2F_1F_2^2+F_1F_2^2=F_1Q(0),
\]

and the polynomial is positive at \(y=1\), so \(Q(0)>0\). For the right end, set \(a=F_0-F_1\) and \(b=F_1-F_2\), both positive. Then

\[
\langle(1-y)(ay-b)^2\rangle=a^2(F_2-F_3)-2ab^2+ab^2=a\,[a(F_2-F_3)-b^2]=a\,Q(1),
\]

where the last step follows by multiplying out the bracket. The polynomial equals \(b^2>0\) at \(y=0\), so \(Q(1)>0\). At the mean \(m=F_1/F_0\), which lies in \((0,1)\), the terms in \(F_3\) cancel:

\[
F_0^2Q(m)=DF_1^2-F_0F_1B+F_0^2C=DF_1^2+F_0F_2(F_1^2-F_0F_2)=-D^2<0 .
\]

By continuity there is a root \(y_1\) in \((0,m)\) and a root \(y_2\) in \((m,1)\). A quadratic has no others.

**The weights.** Solving \(w_1+w_2=F_0\) and \(w_1y_1+w_2y_2=F_1\) gives

\[
w_1=F_0\frac{y_2-m}{y_2-y_1},\qquad w_2=F_0\frac{m-y_1}{y_2-y_1},
\]

both positive because \(y_1<m<y_2\). Each node satisfies \(Dy_i^2=By_i-C\). Multiplying by \(w_i\), or by \(w_iy_i\), and summing gives

\[
D\sum_i w_iy_i^2=BF_1-CF_0=DF_2,\qquad
D\sum_i w_iy_i^3=BF_2-CF_1=DF_3 .
\]

Dividing by \(D\) gives the two remaining moments.

**The converse and the next moment.** If any two-point rule reproduces \(F_0,\dots,F_3\), substituting its sums for the moments gives

\[
Q(y)=w_1w_2(y_1-y_2)^2(y-y_1)(y-y_2),
\]

so its nodes are roots of \(Q\). The polynomial \((y-y_1)^2(y-y_2)^2\) has a positive average, but the rule assigns it zero. Its terms below \(y^4\) are integrated exactly, so the whole discrepancy sits in the fourth moment: \(w_1y_1^4+w_2y_2^4<F_4\).

## What the Lean theorems say

`boys x k` is the integral \(F_k\) itself, for real `x` and natural `k`, with no series or asymptotic approximation. `rysDet x` is \(D\), and `rysPoly x y` is \(Q(y)\). The nodes are values of \(t^2\), not of \(t\), and the weights sum to \(F_0\), not to one.

`two_point_rys` states that \(D>0\) and that there are \(0<y_1<y_2<1\) which are exactly the real roots of \(Q\), together with positive weights that reproduce \(F_k\) for every `k ≤ 3`. `rys_exact` is the statement about your fitting procedure: its hypotheses are that both nodes are roots and that the weights match \(F_0\) and \(F_1\), and it concludes that they match \(F_2\) and \(F_3\). `nodes_of_exact` and `fourth_moment_underestimated` apply to any real nodes and weights that match the first four moments.

For electronic structure, this justifies the node and weight step of a two-point Rys scheme in real arithmetic; it does not treat rounding error, higher-order rules or the assembly of the repulsion integral.

```lean
import Mathlib

open Set

namespace TwoPointRys

noncomputable section

/-- The Boys moment `F_k(x)`, the integral of `t^(2k) exp(-x t^2)` over `[0,1]`. -/
def boys (x : ℝ) (k : ℕ) : ℝ := ∫ t in (0:ℝ)..1, t ^ (2 * k) * Real.exp (-x * t ^ 2)

/-- The moment determinant `D = F0 F2 - F1^2`. -/
def rysDet (x : ℝ) : ℝ := boys x 0 * boys x 2 - boys x 1 ^ 2

/-- The quadratic `D y^2 - (F0 F3 - F1 F2) y + (F1 F3 - F2^2)` in the variable `y = t^2`. -/
def rysPoly (x y : ℝ) : ℝ :=
  rysDet x * y ^ 2 - (boys x 0 * boys x 3 - boys x 1 * boys x 2) * y
    + (boys x 1 * boys x 3 - boys x 2 ^ 2)

/-- A polynomial of degree at most four in `y = t^2` that is nonnegative on `[0,1]` and positive
somewhere there has a positive average with the Boys weight. -/
theorem boys_combination_pos (x a b c d e : ℝ)
    (h : ∀ y ∈ Icc (0:ℝ) 1, 0 ≤ a + b * y + c * y ^ 2 + d * y ^ 3 + e * y ^ 4)
    (hp : ∃ y ∈ Icc (0:ℝ) 1, 0 < a + b * y + c * y ^ 2 + d * y ^ 3 + e * y ^ 4) :
    0 < a * boys x 0 + b * boys x 1 + c * boys x 2 + d * boys x 3 + e * boys x 4 := by
  have hpos : 0 < ∫ t in (0:ℝ)..1, (a + b * t ^ 2 + c * (t ^ 2) ^ 2 + d * (t ^ 2) ^ 3
      + e * (t ^ 2) ^ 4) * Real.exp (-x * t ^ 2) := by
    refine intervalIntegral.integral_pos one_pos (Continuous.continuousOn (by fun_prop))
      (fun t ht => mul_nonneg (h (t ^ 2) ⟨sq_nonneg t, by nlinarith [ht.1, ht.2]⟩)
        (Real.exp_pos _).le) ?_
    obtain ⟨y, hy, hy'⟩ := hp
    have hs : 0 < a + b * (√y) ^ 2 + c * ((√y) ^ 2) ^ 2 + d * ((√y) ^ 2) ^ 3
        + e * ((√y) ^ 2) ^ 4 := by
      rw [Real.sq_sqrt hy.1]
      exact hy'
    exact ⟨√y, ⟨Real.sqrt_nonneg y, Real.sqrt_le_iff.mpr ⟨zero_le_one, by linarith [hy.2]⟩⟩,
      mul_pos hs (Real.exp_pos _)⟩
  -- linearity of the integral turns the average into a combination of moments
  have heq : ∫ t in (0:ℝ)..1, (a + b * t ^ 2 + c * (t ^ 2) ^ 2 + d * (t ^ 2) ^ 3
      + e * (t ^ 2) ^ 4) * Real.exp (-x * t ^ 2)
      = a * boys x 0 + b * boys x 1 + c * boys x 2 + d * boys x 3 + e * boys x 4 := by
    unfold boys
    simp only [← intervalIntegral.integral_const_mul]
    rw [← intervalIntegral.integral_add, ← intervalIntegral.integral_add,
      ← intervalIntegral.integral_add, ← intervalIntegral.integral_add]
    · congr 1
      funext t
      ring
    all_goals exact Continuous.intervalIntegrable (by fun_prop) _ _
  rwa [heq] at hpos

/-- The moment `F1` is positive, and the first three Boys moments strictly decrease: `F2 < F1 < F0`.
-/
theorem boys_order (x : ℝ) : 0 < boys x 1 ∧ boys x 2 < boys x 1 ∧ boys x 1 < boys x 0 := by
  have h1 := boys_combination_pos x 0 1 0 0 0 (fun y hy => by linarith [hy.1])
    ⟨1, by norm_num, by norm_num⟩
  have h2 := boys_combination_pos x 0 1 (-1) 0 0
    (fun y hy => by nlinarith [mul_nonneg hy.1 (sub_nonneg.2 hy.2)])
    ⟨1 / 2, by norm_num, by norm_num⟩
  have h3 := boys_combination_pos x 1 (-1) 0 0 0 (fun y hy => by linarith [hy.2])
    ⟨0, by norm_num, by norm_num⟩
  exact ⟨by linarith, by linarith, by linarith⟩

/-- The determinant `D = F0 F2 - F1^2` is positive for every real `x`. -/
theorem rysDet_pos (x : ℝ) : 0 < rysDet x := by
  obtain ⟨h1, -, h10⟩ := boys_order x
  -- average of the square (F1 - F0 y)^2
  have h := boys_combination_pos x (boys x 1 ^ 2) (-2 * boys x 0 * boys x 1) (boys x 0 ^ 2) 0 0
    (fun y _ => by nlinarith [sq_nonneg (boys x 1 - boys x 0 * y)])
    ⟨0, by norm_num, by nlinarith [pow_pos h1 2]⟩
  have h' : 0 < boys x 0 * rysDet x := by
    unfold rysDet
    linarith
  exact (mul_pos_iff_of_pos_left (h1.trans h10)).1 h'

/-- The Rys quadratic is positive at both ends of `[0,1]` and negative at the mean `F1/F0`. -/
theorem rysPoly_signs (x : ℝ) :
    0 < rysPoly x 0 ∧ rysPoly x (boys x 1 / boys x 0) < 0 ∧ 0 < rysPoly x 1 := by
  obtain ⟨h1, h21, h10⟩ := boys_order x
  have h0 := h1.trans h10
  have hb := sub_pos.2 h21
  have ha := sub_pos.2 h10
  refine ⟨?_, ?_, ?_⟩
  · -- average of y (F1 y - F2)^2
    have h := boys_combination_pos x 0 (boys x 2 ^ 2) (-2 * boys x 1 * boys x 2) (boys x 1 ^ 2) 0
      (fun y hy => by nlinarith [mul_nonneg hy.1 (sq_nonneg (boys x 1 * y - boys x 2))])
      ⟨1, by norm_num, by nlinarith [pow_pos hb 2]⟩
    have h' : 0 < boys x 1 * rysPoly x 0 := by
      unfold rysPoly
      linarith
    exact (mul_pos_iff_of_pos_left h1).1 h'
  · have hm : boys x 1 / boys x 0 * boys x 0 = boys x 1 := div_mul_cancel₀ _ h0.ne'
    generalize boys x 1 / boys x 0 = m at hm ⊢
    have key : boys x 0 ^ 2 * rysPoly x m = -(rysDet x) ^ 2 := by
      unfold rysPoly rysDet
      linear_combination ((boys x 0 * boys x 2 - boys x 1 ^ 2) * (m * boys x 0 + boys x 1)
        - (boys x 0 * boys x 3 - boys x 1 * boys x 2) * boys x 0) * hm
    by_contra hn
    have := mul_nonneg (sq_nonneg (boys x 0)) (not_lt.1 hn)
    linarith [pow_pos (rysDet_pos x) 2]
  · -- average of (1 - y) (a y - b)^2 with a = F0 - F1 and b = F1 - F2
    have h := boys_combination_pos x ((boys x 1 - boys x 2) ^ 2)
      (-2 * (boys x 0 - boys x 1) * (boys x 1 - boys x 2) - (boys x 1 - boys x 2) ^ 2)
      ((boys x 0 - boys x 1) ^ 2 + 2 * (boys x 0 - boys x 1) * (boys x 1 - boys x 2))
      (-(boys x 0 - boys x 1) ^ 2) 0
      (fun y hy => by
        nlinarith [mul_nonneg (sub_nonneg.2 hy.2)
          (sq_nonneg ((boys x 0 - boys x 1) * y - (boys x 1 - boys x 2)))])
      ⟨0, by norm_num, by nlinarith [pow_pos hb 2]⟩
    have h' : 0 < (boys x 0 - boys x 1) * rysPoly x 1 := by
      unfold rysPoly rysDet
      linarith
    exact (mul_pos_iff_of_pos_left ha).1 h'

/-- The Rys quadratic has exactly two real roots; both lie in `(0,1)`, one on each side of the
mean `F1/F0`. -/
theorem rys_nodes (x : ℝ) : ∃ y₁ y₂ : ℝ, 0 < y₁ ∧ y₁ < boys x 1 / boys x 0 ∧
    boys x 1 / boys x 0 < y₂ ∧ y₂ < 1 ∧ ∀ y, rysPoly x y = 0 ↔ y = y₁ ∨ y = y₂ := by
  obtain ⟨h1, -, h10⟩ := boys_order x
  have h0 := h1.trans h10
  obtain ⟨p0, pm, p1⟩ := rysPoly_signs x
  have hc : Continuous (rysPoly x) := by
    unfold rysPoly
    fun_prop
  obtain ⟨y₁, hy₁, e₁⟩ := intermediate_value_Ioo' (div_pos h1 h0).le hc.continuousOn ⟨pm, p0⟩
  obtain ⟨y₂, hy₂, e₂⟩ :=
    intermediate_value_Ioo ((div_lt_one h0).2 h10).le hc.continuousOn ⟨pm, p1⟩
  refine ⟨y₁, y₂, hy₁.1, hy₁.2, hy₂.1, hy₂.2, fun y => ⟨fun e => ?_, ?_⟩⟩
  · by_cases hy : y = y₁
    · exact Or.inl hy
    right
    -- any root other than y₁ is fixed by the sum of the roots
    have hsum : ∀ z, z ≠ y₁ → rysPoly x z = 0 →
        rysDet x * (z + y₁) = boys x 0 * boys x 3 - boys x 1 * boys x 2 := by
      intro z hz ez
      apply mul_left_cancel₀ (sub_ne_zero.2 hz)
      unfold rysPoly at ez e₁
      linear_combination ez - e₁
    have s := hsum y hy e
    have s₂ := hsum y₂ (hy₁.2.trans hy₂.1).ne' e₂
    apply mul_left_cancel₀ (rysDet_pos x).ne'
    linear_combination s - s₂
  · rintro (rfl | rfl)
    · exact e₁
    · exact e₂

/-- If both nodes are roots of the Rys quadratic, weights that match `F0` and `F1` also
match `F2` and `F3`. -/
theorem rys_exact (x y₁ y₂ w₁ w₂ : ℝ) (e₁ : rysPoly x y₁ = 0) (e₂ : rysPoly x y₂ = 0)
    (h0 : w₁ + w₂ = boys x 0) (h1 : w₁ * y₁ + w₂ * y₂ = boys x 1) :
    w₁ * y₁ ^ 2 + w₂ * y₂ ^ 2 = boys x 2 ∧ w₁ * y₁ ^ 3 + w₂ * y₂ ^ 3 = boys x 3 := by
  have hD := (rysDet_pos x).ne'
  unfold rysPoly rysDet at e₁ e₂
  unfold rysDet at hD
  have h2 : w₁ * y₁ ^ 2 + w₂ * y₂ ^ 2 = boys x 2 := by
    apply mul_left_cancel₀ hD
    linear_combination w₁ * e₁ + w₂ * e₂ + (boys x 0 * boys x 3 - boys x 1 * boys x 2) * h1
      - (boys x 1 * boys x 3 - boys x 2 ^ 2) * h0
  refine ⟨h2, ?_⟩
  apply mul_left_cancel₀ hD
  linear_combination w₁ * y₁ * e₁ + w₂ * y₂ * e₂
    + (boys x 0 * boys x 3 - boys x 1 * boys x 2) * h2
    - (boys x 1 * boys x 3 - boys x 2 ^ 2) * h1

/-- Two-point Rys quadrature: for every real `x`, `D` is positive, the Rys quadratic has exactly
two real roots, both in `(0,1)`, and with these as nodes some positive weights reproduce
`F0`, `F1`, `F2` and `F3`. -/
theorem two_point_rys (x : ℝ) : 0 < rysDet x ∧ ∃ y₁ y₂ w₁ w₂ : ℝ,
    0 < y₁ ∧ y₁ < y₂ ∧ y₂ < 1 ∧ (∀ y, rysPoly x y = 0 ↔ y = y₁ ∨ y = y₂) ∧
    0 < w₁ ∧ 0 < w₂ ∧ ∀ k ≤ 3, w₁ * y₁ ^ k + w₂ * y₂ ^ k = boys x k := by
  obtain ⟨h1, -, h10⟩ := boys_order x
  have h0 := h1.trans h10
  obtain ⟨y₁, y₂, a, b, c, d, hr⟩ := rys_nodes x
  have hlt := sub_pos.2 (b.trans c)
  have b' := (lt_div_iff₀ h0).1 b
  have c' := (div_lt_iff₀ h0).1 c
  -- the weights solve the two linear equations for F0 and F1
  have hw : (boys x 1 - y₁ * boys x 0) / (y₂ - y₁) * (y₂ - y₁) = boys x 1 - y₁ * boys x 0 :=
    div_mul_cancel₀ _ hlt.ne'
  have hw0 : 0 < (boys x 1 - y₁ * boys x 0) / (y₂ - y₁) := div_pos (by linarith) hlt
  have hw1 : (boys x 1 - y₁ * boys x 0) / (y₂ - y₁) < boys x 0 :=
    (div_lt_iff₀ hlt).2 (by linarith)
  generalize (boys x 1 - y₁ * boys x 0) / (y₂ - y₁) = w at hw hw0 hw1
  have m0 : (boys x 0 - w) + w = boys x 0 := by ring
  have m1 : (boys x 0 - w) * y₁ + w * y₂ = boys x 1 := by linear_combination hw
  obtain ⟨m2, m3⟩ := rys_exact x y₁ y₂ _ w ((hr y₁).2 (Or.inl rfl)) ((hr y₂).2 (Or.inr rfl)) m0 m1
  refine ⟨rysDet_pos x, y₁, y₂, boys x 0 - w, w, a, b.trans c, d, hr, sub_pos.2 hw1, hw0, ?_⟩
  intro k hk
  interval_cases k
  · linear_combination m0
  · linear_combination m1
  · exact m2
  · exact m3

/-- Conversely, any two-point rule that reproduces `F0` to `F3` has its nodes at roots of the
Rys quadratic. -/
theorem nodes_of_exact (x y₁ y₂ w₁ w₂ : ℝ)
    (h : ∀ k ≤ 3, w₁ * y₁ ^ k + w₂ * y₂ ^ k = boys x k) :
    rysPoly x y₁ = 0 ∧ rysPoly x y₂ = 0 := by
  unfold rysPoly rysDet
  rw [← h 0 (by norm_num), ← h 1 (by norm_num), ← h 2 (by norm_num), ← h 3 (by norm_num)]
  constructor <;> ring

/-- Any two-point rule that reproduces `F0` to `F3` strictly underestimates `F4`. -/
theorem fourth_moment_underestimated (x y₁ y₂ w₁ w₂ : ℝ)
    (h : ∀ k ≤ 3, w₁ * y₁ ^ k + w₂ * y₂ ^ k = boys x k) :
    w₁ * y₁ ^ 4 + w₂ * y₂ ^ 4 < boys x 4 := by
  obtain ⟨z, hz, hn⟩ := (Icc_infinite (zero_lt_one' ℝ)).exists_notMem_finset {y₁, y₂}
  simp only [Finset.mem_insert, Finset.mem_singleton, not_or] at hn
  have hq : 0 < ((z - y₁) * (z - y₂)) ^ 2 :=
    sq_pos_of_ne_zero (mul_ne_zero (sub_ne_zero.2 hn.1) (sub_ne_zero.2 hn.2))
  -- the rule gives zero for (y - y₁)^2 (y - y₂)^2, whose true average is positive
  have hp := boys_combination_pos x ((y₁ * y₂) ^ 2) (-2 * (y₁ + y₂) * (y₁ * y₂))
    ((y₁ + y₂) ^ 2 + 2 * (y₁ * y₂)) (-2 * (y₁ + y₂)) 1
    (fun y _ => by nlinarith [sq_nonneg ((y - y₁) * (y - y₂))])
    ⟨z, hz, by linarith⟩
  rw [← h 0 (by norm_num), ← h 1 (by norm_num), ← h 2 (by norm_num), ← h 3 (by norm_num)] at hp
  linarith

end

end TwoPointRys
```

```lean
#print axioms TwoPointRys.two_point_rys
#print axioms TwoPointRys.nodes_of_exact
#print axioms TwoPointRys.fourth_moment_underestimated
```

```
'TwoPointRys.two_point_rys' depends on axioms: [propext, Classical.choice, Quot.sound]
'TwoPointRys.nodes_of_exact' depends on axioms: [propext, Classical.choice, Quot.sound]
'TwoPointRys.fourth_moment_underestimated' depends on axioms: [propext, Classical.choice, Quot.sound]
```

## From the averages to the Lean proof

`boys_combination_pos` is the positivity principle for polynomials of degree at most four. Mathlib's `intervalIntegral.integral_pos` needs a point \(t\) where the integrand is positive, and `√y` supplies it. Linearity then turns the integral into a combination of moments.

`boys_order`, `rysDet_pos` and `rysPoly_signs` feed in the polynomials used above, as expanded coefficients. For \(y\) and \(1-y\) nonnegativity on \([0,1]\) is a linear fact, left to `linarith`; for the others `nlinarith` recovers it from the factored form. The value at the mean is the identity `key`, checked by `linear_combination` from \(mF_0=F_1\).

In `rys_nodes`, the intermediate value theorem is applied on each side of the mean. To exclude a third root, `hsum` subtracts the equations for \(z\) and \(y_1\) and cancels \(z-y_1\), leaving \(D(z+y_1)=B\). This fixes \(z\), so it must be \(y_2\).

`rys_exact` forms the two weighted sums and cancels \(D\). In `two_point_rys`, `w` is the weight at \(y_2\) and `boys x 0 - w` the weight at \(y_1\); `interval_cases k` then separates the four moments. `nodes_of_exact` substitutes the rule's sums for the moments and finishes with `ring`. The last theorem picks a point of \([0,1]\) away from both nodes, where the squared product is positive, and applies the positivity principle once more.
